import Mathlib

/-!
# Hole current and electric field in the quasi-neutral base of a p⁺-n diode

The n-type base of a p⁺-n diode is treated in one dimension and in steady state, with nondegenerate carriers, the Einstein relation and quasi-neutrality. The coordinate x runs into the base from the edge of the depletion region, and currents count as positive along +x. At a given point, p is the hole density, M the donor density, p + M the electron density and g the derivative dp/dx. D is the hole diffusion coefficient, b the ratio of the electron to the hole diffusion coefficient, qs the elementary charge and VTs the thermal voltage kT/q. Jt is the total current density and Ef the electric field. The field profile in the second theorem belongs to negligible doping, zero electron current at x = 0 and a hole density proportional to exp(−x/L), where L is the ambipolar diffusion length.
-/

open Real

namespace HoleCurrentAndElectricFieldIn

/-- For positive total current and a hole density that increases along x, let the field be the one given in terms of the total current and the density gradient. The drift-diffusion hole current then equals the fraction p/(b(p + M) + p) of the total current plus a diffusion current with coefficient bD(2p + M)/(b(p + M) + p). -/
theorem hole_current_eq_share_of_total_plus_diffusion (b D M p g qs VTs Jt Ef : ℝ) (hb : 0 < b) (hD : 0 < D) (hM : 0 < M) (hp : 0 < p)
    (hg : 0 < g) (hqs : 0 < qs) (hVTs : 0 < VTs) (hJt : 0 < Jt)
    (eEf : Ef = VTs * (Jt - qs * (b - 1) * D * g) / (qs * D * (b * (p + M) + p))) :
    qs * D * (p * Ef / VTs - g) = p * Jt / (b * (p + M) + p) - qs * b * D * (2 * p + M) / (b * (p + M) + p) * g := by
  subst eEf
  field_simp
  ring

/-- At any depth x > 0, the field (VTs/L)(b − 1 + 2 exp(x/L))/(1 + b) has the derivative 2 VTs exp(x/L)/((1 + b)L²) with respect to x. -/
theorem deriv_of_high_injection_field (x b L VTs : ℝ) (hx : 0 < x) (hb : 0 < b) (hL : 0 < L) (hVTs : 0 < VTs) :
    deriv (fun x ↦ VTs / L * (b - 1 + 2 * exp (x / L)) / (1 + b)) x = 2 * VTs * exp (x / L) / ((1 + b) * L ^ 2) := by
  have hder : HasDerivAt (fun x ↦ VTs / L * (b - 1 + 2 * exp (x / L)) / (1 + b)) _ x :=
    (((((hasDerivAt_id' _).div_const L).exp.const_mul 2).const_add (b - 1)).const_mul (VTs / L)).div_const (1 + b)
  rw [hder.deriv]
  field_simp

end HoleCurrentAndElectricFieldIn
